import Mathlib

/-!
# DRAM retention time and coupling to neighbouring bitlines

A DRAM cell (the victim) of capacitance cs, written to voltage u, leaks a constant current j for a hold time t. It then shares charge with its floating bitline, which has capacitance cb to fixed potentials and couples through cc to each of two neighbouring bitlines. Capacitances are linear. All lines start at precharge, from which voltages are measured. The neighbours move to imposed voltages vl and vr; the aiding pattern puts both at +g, the opposing pattern both at −g. The retention time is the hold time at which the settled victim signal equals the threshold w. In the last theorem a neighbour floats instead: it has the same cb, its own non-leaking cell (cs, at voltage u), and couples through cc to the victim line at voltage v and to a line held at precharge. All variables are positive. Comments abbreviate C = cs + cb + 2·cc.
-/

open Real

namespace DramRetentionTimeAndCouplingTo

/-- For positive neighbour voltages vl and vr, the victim signal (cs·u − j·t + cc·(vl + vr))/C satisfies the charge balance of the read: the charges on cs, cb and the two couplings add up to the cell's remaining charge cs·(u − j·t/cs). -/
theorem victim_signal_satisfies_charge_conservation (cs cb cc u j t vl vr : ℝ) (hcs : 0 < cs) (hcb : 0 < cb) (hcc : 0 < cc) (hu : 0 < u)
    (hj : 0 < j) (ht : 0 < t) (hvl : 0 < vl) (hvr : 0 < vr) :
    cs * ((cs * u - j * t + cc * (vl + vr)) / (cs + cb + 2 * cc)) + cb * ((cs * u - j * t + cc * (vl + vr)) / (cs + cb + 2 * cc)) + cc * ((cs * u - j * t + cc * (vl + vr)) / (cs + cb + 2 * cc) - vl) + cc * ((cs * u - j * t + cc * (vl + vr)) / (cs + cb + 2 * cc) - vr) = cs * (u - j * t / cs) := by
  field_simp
  ring

/-- For positive neighbour voltages vl and vr, the victim signal equals the threshold w at the hold time (cs·u − C·w + cc·(vl + vr))/j. -/
theorem victim_signal_equals_threshold_at_retention_time (cs cb cc u w j vl vr : ℝ) (hcs : 0 < cs) (hcb : 0 < cb) (hcc : 0 < cc) (hu : 0 < u)
    (hw : 0 < w) (hj : 0 < j) (hvl : 0 < vl) (hvr : 0 < vr) :
    (cs * u - j * ((cs * u - (cs + cb + 2 * cc) * w + cc * (vl + vr)) / j) + cc * (vl + vr)) / (cs + cb + 2 * cc) = w := by
  field_simp
  ring

/-- At fixed neighbour signal g, the aiding retention time (cs·u − C·w + 2·cc·g)/j has derivative 2·(g − w)/j with respect to the coupling capacitance cc. -/
theorem aiding_retention_time_deriv_coupling (cs cb cc u w g j : ℝ) (hcs : 0 < cs) (hcb : 0 < cb) (hcc : 0 < cc) (hu : 0 < u)
    (hw : 0 < w) (hg : 0 < g) (hj : 0 < j) :
    deriv (fun cc ↦ (cs * u - (cs + cb + 2 * cc) * w + 2 * cc * g) / j) cc = 2 * (g - w) / j := by
  have hder : HasDerivAt (fun cc ↦ (cs * u - (cs + cb + 2 * cc) * w + 2 * cc * g) / j) _ cc :=
    ((((((hasDerivAt_id' _).const_mul 2).const_add (cs + cb)).mul_const w).const_sub (cs * u)).fun_add (((hasDerivAt_id' _).const_mul 2).mul_const g)).div_const j
  rw [hder.deriv]
  ring

/-- At fixed neighbour signal magnitude g, the opposing retention time (cs·u − C·w − 2·cc·g)/j has derivative −2·(g + w)/j with respect to the coupling capacitance cc. -/
theorem opposing_retention_time_deriv_coupling (cs cb cc u w g j : ℝ) (hcs : 0 < cs) (hcb : 0 < cb) (hcc : 0 < cc) (hu : 0 < u)
    (hw : 0 < w) (hg : 0 < g) (hj : 0 < j) :
    deriv (fun cc ↦ (cs * u - (cs + cb + 2 * cc) * w - 2 * cc * g) / j) cc = (-2) * (g + w) / j := by
  have hder : HasDerivAt (fun cc ↦ (cs * u - (cs + cb + 2 * cc) * w - 2 * cc * g) / j) _ cc :=
    ((((((hasDerivAt_id' _).const_mul 2).const_add (cs + cb)).mul_const w).const_sub (cs * u)).fun_sub (((hasDerivAt_id' _).const_mul 2).mul_const g)).div_const j
  rw [hder.deriv]
  ring

/-- At fixed positive neighbour voltages, the settled victim signal has derivative −j/C with respect to the hold time t. -/
theorem victim_signal_deriv_hold_time (cs cb cc u j t vl vr : ℝ) (hcs : 0 < cs) (hcb : 0 < cb) (hcc : 0 < cc) (hu : 0 < u)
    (hj : 0 < j) (ht : 0 < t) (hvl : 0 < vl) (hvr : 0 < vr) :
    deriv (fun t ↦ (cs * u - j * t + cc * (vl + vr)) / (cs + cb + 2 * cc)) t = (-j) / (cs + cb + 2 * cc) := by
  have hder : HasDerivAt (fun t ↦ (cs * u - j * t + cc * (vl + vr)) / (cs + cb + 2 * cc)) _ t :=
    ((((hasDerivAt_id' _).const_mul j).const_sub (cs * u)).add_const (cc * (vl + vr))).div_const (cs + cb + 2 * cc)
  rw [hder.deriv]
  ring

/-- At fixed neighbour signal g, the aiding retention time has derivative (u − w)/j with respect to the storage capacitance cs. -/
theorem aiding_retention_time_deriv_storage_capacitance (cs cb cc u w g j : ℝ) (hcs : 0 < cs) (hcb : 0 < cb) (hcc : 0 < cc) (hu : 0 < u)
    (hw : 0 < w) (hg : 0 < g) (hj : 0 < j) :
    deriv (fun cs ↦ (cs * u - (cs + cb + 2 * cc) * w + 2 * cc * g) / j) cs = (u - w) / j := by
  have hder : HasDerivAt (fun cs ↦ (cs * u - (cs + cb + 2 * cc) * w + 2 * cc * g) / j) _ cs :=
    ((((hasDerivAt_id' _).mul_const u).fun_sub ((((hasDerivAt_id' _).add_const cb).add_const (2 * cc)).mul_const w)).add_const (2 * cc * g)).div_const j
  rw [hder.deriv]
  ring

/-- At fixed neighbour signal magnitude g, the opposing retention time has derivative (u − w)/j with respect to the storage capacitance cs. -/
theorem opposing_retention_time_deriv_storage_capacitance (cs cb cc u w g j : ℝ) (hcs : 0 < cs) (hcb : 0 < cb) (hcc : 0 < cc) (hu : 0 < u)
    (hw : 0 < w) (hg : 0 < g) (hj : 0 < j) :
    deriv (fun cs ↦ (cs * u - (cs + cb + 2 * cc) * w - 2 * cc * g) / j) cs = (u - w) / j := by
  have hder : HasDerivAt (fun cs ↦ (cs * u - (cs + cb + 2 * cc) * w - 2 * cc * g) / j) _ cs :=
    ((((hasDerivAt_id' _).mul_const u).fun_sub ((((hasDerivAt_id' _).add_const cb).add_const (2 * cc)).mul_const w)).sub_const (2 * cc * g)).div_const j
  rw [hder.deriv]
  ring

/-- For a floating neighbour whose cell holds +u, with the victim line at v, the voltage (cs·u + cc·v)/C satisfies the neighbour's charge balance: the charges on cs, cb and its two couplings add up to cs·u. -/
theorem floating_neighbour_signal_satisfies_charge_conservation (cs cb cc u v : ℝ) (hcs : 0 < cs) (hcb : 0 < cb) (hcc : 0 < cc) (hu : 0 < u) (hv : 0 < v) :
    cs * ((cs * u + cc * v) / (cs + cb + 2 * cc)) + cb * ((cs * u + cc * v) / (cs + cb + 2 * cc)) + cc * ((cs * u + cc * v) / (cs + cb + 2 * cc)) + cc * ((cs * u + cc * v) / (cs + cb + 2 * cc) - v) = cs * u := by
  field_simp
  ring

end DramRetentionTimeAndCouplingTo
